import Mathlib

/-!
# Methyl removal by water in alumina deposition: required exposure and crossover pressure

In alumina deposition, water removes surface methyl ligands by a one-water or a two-water path. For equivalent, independent ligands, irreversible reactions, fast water exchange and low occupation, the removal rate per ligand is a1·q + a2·q², with q the constant water pressure and a1, a2 the paths' rate coefficients. The exposure (pressure × time) that leaves the fraction f of ligands is el/(a1 + a2·q), where el = ln(1/f).

The paths contribute equally at the crossover pressure p* = a1/a2 = κ₁/(κ₂K₂). The reaction rates κ₁, κ₂ of sites holding one or two water molecules follow transition-state theory with equal prefactors, activation enthalpies Ha, Hb and activation entropies Sa, Sb. The second molecule's binding constant is K₂ = exp(−(dH − Th·dS)/(kb·Th))/po, with binding enthalpy dH, binding entropy dS, reference pressure po, temperature Th and Boltzmann's constant kb. Enthalpies and entropies are temperature-independent.
-/

open Real

namespace MethylRemovalByWaterInAlumina

/-- For positive a1, a2, q and el, the derivative of the required exposure el/(a1 + a2·q) with respect to the water pressure q, at fixed remaining fraction, is −a2·el/(a1 + a2·q)². -/
theorem deriv_required_exposure_wrt_pressure (a1 a2 q el : ℝ) (ha1 : 0 < a1) (ha2 : 0 < a2) (hq : 0 < q) (hel : 0 < el) :
    deriv (fun q ↦ el / (a1 + a2 * q)) q = (-a2) * el / (a1 + a2 * q) ^ 2 := by
  have hder : HasDerivAt (fun q ↦ el / (a1 + a2 * q)) _ q :=
    (hasDerivAt_const _ el).fun_div (((hasDerivAt_id' _).const_mul a2).const_add a1) (by positivity)
  rw [hder.deriv]
  ring

/-- The derivative of the logarithm of the crossover pressure κ₁/(κ₂K₂) with respect to the temperature Th is (Ha − Hb − dH)/(kb·Th²). This is stated for positive values of all the quantities, including the binding enthalpy dH and the binding entropy dS. -/
theorem deriv_log_crossover_pressure_wrt_temperature (Th kb Ha Hb dH Sa Sb dS po : ℝ) (hTh : 0 < Th) (hkb : 0 < kb) (hHa : 0 < Ha)
    (hHb : 0 < Hb) (hdH : 0 < dH) (hSa : 0 < Sa) (hSb : 0 < Sb) (hdS : 0 < dS) (hpo : 0 < po) :
    deriv (fun Th ↦ log (po * exp ((-(Ha - Th * Sa)) / (kb * Th)) / (exp ((-(Hb - Th * Sb)) / (kb * Th)) * exp ((-(dH - Th * dS)) / (kb * Th))))) Th = (Ha - Hb - dH) / (kb * Th ^ 2) := by
  have hder : HasDerivAt (fun Th ↦ log (po * exp ((-(Ha - Th * Sa)) / (kb * Th)) / (exp ((-(Hb - Th * Sb)) / (kb * Th)) * exp ((-(dH - Th * dS)) / (kb * Th))))) _ Th :=
    ((((((hasDerivAt_id' _).mul_const Sa).const_sub Ha).fun_neg.fun_div ((hasDerivAt_id' _).const_mul kb) (by positivity)).exp.const_mul po).fun_div (((((hasDerivAt_id' _).mul_const Sb).const_sub Hb).fun_neg.fun_div ((hasDerivAt_id' _).const_mul kb) (by positivity)).exp.fun_mul ((((hasDerivAt_id' _).mul_const dS).const_sub dH).fun_neg.fun_div ((hasDerivAt_id' _).const_mul kb) (by positivity)).exp) (by positivity)).log (by positivity)
  rw [hder.deriv]
  field_simp
  ring

end MethylRemovalByWaterInAlumina
